import Mathlib

/-!
# The physisorption coefficient C₃ of a molecule on a Drude metal: screened response and pairwise kernels

A molecule, an isotropic point dipole with static polarizability al and one excitation frequency om, has dispersion energy −C/d³ at distance d from a Drude metal (atomic units, zero temperature, second order, no retardation). At imaginary frequency iu, its polarizability is α = al·om²/(om²+u²). The metal has plasma frequency wp, electron density wp²/(4π) and permittivity ε = 1+wp²/u²; x is ε−1.

The coefficient is C = (1/4π)∫α·g du over positive u, with response factor g = x/(2(1+lam·x)). The parameter lam is 1/2 for screened Lifshitz–Zaremba–Kohn (LZK) theory, 1 for the Andersson–Langreth–Lundqvist (ALL) kernel and 1/3 for the Vydrov–Van Voorhis (VV10) kernel. The kernels' squared local frequency is lam·wp².

With surface plasma frequency q = wp/√2 and kk = √(2·lam), the closed form C = al·om·q/(8·kk·(om+kk·q)) is taken as given. p is a scale factor. All variables are positive.
-/

open Real

namespace ThePhysisorptionCoefficientCOfA

/-- The metal's polarizability density χ = n/(u²+lam·wp²), with electron density n = wp²/(4π), satisfies 4πχ = (ε−1)/(1+lam·(ε−1)), where ε−1 = wp²/u². -/
theorem polarizability_density_in_terms_of_permittivity (u lam wp : ℝ) (hu : 0 < u) (hlam : 0 < lam) (hwp : 0 < wp) :
    4 * π * (wp ^ 2 / (4 * π)) / (u ^ 2 + lam * wp ^ 2) = wp ^ 2 / u ^ 2 / (1 + lam * wp ^ 2 / u ^ 2) := by
  field_simp

/-- At lam = 1/2 the response factor g equals (ε−1)/(ε+1), the image-charge factor of LZK theory. -/
theorem response_factor_at_half_eq_lzk_image_factor (x : ℝ) (hx : 0 < x) :
    x / (2 * (1 + 1 / 2 * x)) = (1 + x - 1) / (1 + x + 1) := by
  ring

/-- At lam = 1/3, g/(4π) equals 3(ε−1)/(8π(ε+2)), the weight of the molecular polarizability in the integral for the VV10 coefficient. -/
theorem response_factor_at_third_gives_vv10_weight (x : ℝ) (hx : 0 < x) :
    x / (2 * (1 + 1 / 3 * x)) / (4 * π) = 3 * (1 + x - 1) / (1 + x + 2) / (8 * π) := by
  field_simp
  ring

/-- For the Drude metal the response factor g equals q²/(u²+2·lam·q²), where q² = wp²/2 is the squared surface plasma frequency. -/
theorem drude_response_factor_is_lorentzian (u lam wp : ℝ) (hu : 0 < u) (hlam : 0 < lam) (hwp : 0 < wp) :
    wp ^ 2 / u ^ 2 / (2 * (1 + lam * wp ^ 2 / u ^ 2)) = wp ^ 2 / 2 / (u ^ 2 + 2 * lam * wp ^ 2 / 2) := by
  field_simp

/-- Multiplying the static polarizability by p and dividing both the excitation frequency and the surface plasma frequency by p leaves the closed form of C unchanged, for every positive kk. -/
theorem coefficient_invariant_under_rescaling (p q om al kk : ℝ) (hp : 0 < p) (hq : 0 < q) (hom : 0 < om) (hal : 0 < al) (hkk : 0 < kk) :
    p * al * (om / p) * (q / p) / (8 * kk * (om / p + kk * q / p)) = al * om * q / (8 * kk * (om + kk * q)) := by
  field_simp

/-- The closed-form LZK coefficient (kk = 1) divided by the closed-form coefficient with parameter kk equals kk·(1+(kk−1)·t), where t = q/(om+q). This ratio is independent of the static polarizability. -/
theorem ratio_of_lzk_coefficient_to_general_coefficient (q om al kk : ℝ) (hq : 0 < q) (hom : 0 < om) (hal : 0 < al) (hkk : 0 < kk) :
    al * om * q / (8 * (om + q)) / (al * om * q / (8 * kk * (om + kk * q))) = kk * (1 + (kk - 1) * q / (om + q)) := by
  field_simp
  ring

end ThePhysisorptionCoefficientCOfA
